import Mathlib

/-!
# Barrier tunnelling: WKB amplitudes and the sharp-edge prefactor

A particle of mass m and energy En tunnels through a one-dimensional barrier of height V₀ > En. For a smooth barrier, Ks is the integral of |p|/ħ between the turning points, p being the momentum. For unit transmitted amplitude, the WKB connection formulas give the incident and reflected amplitudes Ap = exp(Ks) + exp(−Ks)/4 and Am = exp(Ks) − exp(−Ks)/4.

For a rectangular barrier of width d, Vd = V₀ − En, k = √(2m·En)/ħ is the wave number outside and kap = √(2m·Vd)/ħ the decay constant inside. Ps = 16k²·kap²/(k² + kap²)² is the prefactor of exp(−2·kap·d) in a thick barrier's transmission probability.

A wave decaying into the barrier with amplitude 1/√kap joins a standing wave of squared amplitude 4/k at a linear turning point (k and kap being local values) and (1 + kap²/k²)/kap at a step. These expressions are taken as given.
-/

open Real

namespace BarrierTunnellingWkbAmplitudesAndThe

/-- For the WKB amplitudes of a smooth barrier, the square of the incident amplitude exceeds the square of the reflected amplitude by exactly 1. -/
theorem incident_sq_sub_reflected_sq_eq_one (Ks Am Ap : ℝ) (hKs : 0 < Ks) (eAm : Am = exp Ks - exp (-Ks) / 4)
    (eAp : Ap = exp Ks + exp (-Ks) / 4) :
    Ap ^ 2 - Am ^ 2 = 1 := by
  subst eAp eAm
  simp only [Real.exp_add, Real.exp_sub, Real.exp_neg]
  field_simp
  ring

/-- The rectangular-barrier prefactor, written with √En and √Vd in place of k and kap, equals 16·En·Vd/(En + Vd)². -/
theorem rectangular_prefactor_in_terms_of_energies (En Vd : ℝ) (hEn : 0 < En) (hVd : 0 < Vd) :
    16 * (√En) ^ 2 * (√Vd) ^ 2 / ((√En) ^ 2 + (√Vd) ^ 2) ^ 2 = 16 * En * Vd / (En + Vd) ^ 2 := by
  grind

/-- The squared standing-wave amplitude at a linear turning point, divided by that at a sharp step, equals 4k·kap/(k² + kap²). -/
theorem turning_point_to_step_squared_amplitude_ratio (k kap : ℝ) (hk : 0 < k) (hkap : 0 < kap) :
    4 / k / ((1 + kap ^ 2 / k ^ 2) / kap) = 4 * k * kap / (k ^ 2 + kap ^ 2) := by
  field_simp

/-- The product of two factors 4k·kap/(k² + kap²), one for each edge of the rectangular barrier, equals the prefactor Ps. -/
theorem rectangular_prefactor_eq_edge_factor_squared (k kap Ps : ℝ) (hk : 0 < k) (hkap : 0 < kap)
    (ePs : Ps = 16 * k ^ 2 * kap ^ 2 / (k ^ 2 + kap ^ 2) ^ 2) :
    (4 * k * kap / (k ^ 2 + kap ^ 2)) ^ 2 = Ps := by
  subst ePs
  field_simp
  ring

end BarrierTunnellingWkbAmplitudesAndThe
